import Mathlib

/-!
# Spurious force constant of a one-electron atom in a truncated basis

Displacing the nucleus of a free atom costs no energy, yet second-order perturbation theory in a truncated set of the undisplaced atom's states gives a nonzero force constant. The atom has one nonrelativistic electron and a clamped point nucleus of charge Z; atomic units are used.

A is the force constant with the ground state alone, theoretically 4Z⁴/3, and B is that with all bound states. Thus 1 − B/A estimates the share cancelled by bound states. Its logarithmic sensitivities to A and B weight their relative errors in first-order error propagation.

If the basis also includes the continuum up to the kinetic energy en = Z²κ²/2, the uncancelled share of 4Z⁴/3 is asymptotically 8/(πκ) for large κ = √(2·en)/Z. This asymptote and the value 4Z⁴/3 are taken as given. A, B, Z and en are positive.
-/

open Real

namespace SpuriousForceConstantOfAOne

/-- For the estimated bound share b = 1 − B/A, the squares of the logarithmic sensitivities A·∂b/∂A and B·∂b/∂B add up to 2(B/A)². -/
theorem bound_share_squared_log_sensitivities_sum (A B : ℝ) (hA : 0 < A) (hB : 0 < B) :
    (A * deriv (fun A ↦ 1 - B / A) A) ^ 2 + (B * deriv (fun B ↦ 1 - B / A) B) ^ 2 = 2 * (B / A) ^ 2 := by
  have hder1 : HasDerivAt (fun A ↦ 1 - B / A) _ A :=
    ((hasDerivAt_const _ B).fun_div (hasDerivAt_id' _) (by positivity)).const_sub 1
  have hder2 : HasDerivAt (fun B ↦ 1 - B / A) _ B :=
    ((hasDerivAt_id' _).div_const A).const_sub 1
  rw [hder1.deriv, hder2.deriv]
  field_simp
  ring

/-- The ground-state force constant 4Z⁴/3 times the asymptotic uncancelled share 8/(πκ), with κ = √(2·en)/Z, equals 32Z⁵/(3π√(2·en)). -/
theorem asymptotic_force_constant_in_terms_of_cutoff_energy (Z en : ℝ) (hZ : 0 < Z) (hen : 0 < en) :
    4 * Z ^ 4 / 3 * 8 / (π * √(2 * en) / Z) = 32 * Z ^ 5 / (3 * π * √(2 * en)) := by
  field_simp
  ring

end SpuriousForceConstantOfAOne
